import Mathlib

/-!
# Gas permeation through a squeezed O-ring

An O-ring between air and vacuum lets gas through by permeation. Its cord has length l along the centreline and diameter d before squeezing. Two parallel metal faces squeeze it by the fraction s of its diameter, to the height (1 − s)·d. The squeezed cross-section is modelled as a rectangle of this height and of the same area as the original circle, so its width from air to vacuum is π·d/(4·(1 − s)).

No gas crosses the metal faces or leaks along them. P is the permeability of the rubber, D the diffusivity of the gas in it, and dp the partial pressure of the gas on the air side minus that on the vacuum side. The steady load is the gas quantity, as pressure times volume, that enters the vacuum per unit time: P·l·dp times height over width, for a straight cord.
-/

open Real

namespace GasPermeationThroughASqueezedO

/-- With the height and width of the equal-area rectangle inserted, the steady load is (4/π)·P·l·dp·(1 − s)². The cord diameter cancels. -/
theorem steady_load_eq_of_equal_area_rectangle (d l P dp s : ℝ) (hd : 0 < d) (hl : 0 < l) (hP : 0 < P) (hdp : 0 < dp) (hs : 0 < s)
    (hne : π * d / (4 * (1 - s)) ≠ 0) (hne1 : 4 * (1 - s) ≠ 0) :
    P * l * dp * (1 - s) * d / (π * d / (4 * (1 - s))) = 4 / π * P * l * dp * (1 - s) ^ 2 := by
  field_simp

/-- The factor (1 − s)², through which the steady load depends on the squeeze, has the relative derivative −2/(1 − s) with respect to s. -/
theorem relative_sensitivity_of_squeeze_factor (s : ℝ) (hs : 0 < s) (hne : (1 - s) ^ 2 ≠ 0) (hne1 : 1 - s ≠ 0) :
    deriv (fun s ↦ (1 - s) ^ 2) s / (1 - s) ^ 2 = (-2) / (1 - s) := by
  have hder : HasDerivAt (fun s ↦ (1 - s) ^ 2) _ s :=
    ((hasDerivAt_id' _).const_sub 1).fun_pow 2
  rw [hder.deriv]
  field_simp
  ring

/-- For a rectangle of width w = π·d/(4·(1 − s)), the diffusion time constant w²/(π²·D) equals d²/(16·D·(1 − s)²). -/
theorem settling_time_constant_eq_of_diameter_and_squeeze (d s D : ℝ) (hd : 0 < d) (hs : 0 < s) (hD : 0 < D) (hne : 4 * (1 - s) ≠ 0)
    (hne1 : 16 * D * (1 - s) ^ 2 ≠ 0) :
    (π * d / (4 * (1 - s))) ^ 2 / (π ^ 2 * D) = d ^ 2 / (16 * D * (1 - s) ^ 2) := by
  field_simp
  ring

end GasPermeationThroughASqueezedO
